import Mathlib

/-!
# Ablation efficiency of a Gaussian laser pulse

A laser pulse with fluence F(r) = F₀ exp(−2r²/w²) falls at normal incidence on a flat surface. It removes the depth L ln(F(r)/Fₜ) where F(r) exceeds the threshold fluence Fₜ, and nothing elsewhere; L is a constant depth parameter. The efficiency is the removed volume divided by the pulse energy. For F₀ > Fₜ, the crater volume is πLw²(ln(F₀/Fₜ))²/4. A faulty calculation instead integrates the logarithm out to a fixed cutoff radius, even where it is negative.

In the theorems, x is F₀/Fₜ, the peak fluence in units of the threshold, q is ln(F₀/Fₜ), and s is the cutoff radius divided by w. The differentiated functions are efficiencies multiplied by Fₜ.
-/

open Real

namespace AblationEfficiencyOfAGaussianLaser

/-- The derivative with respect to x of the faulty efficiency (times Fₜ) with cutoff radius 3w/2 is 9L(13/4 − ln x)/(2x²). -/
theorem deriv_faulty_efficiency_cutoff_three_halves (L x : ℝ) (hL : 0 < L) (hx : 0 < x) :
    deriv (fun x ↦ 2 * L * (9 * log x / 4 - 81 / 16) / x) x = 9 * L * (13 / 4 - log x) / (2 * x ^ 2) := by
  have hder : HasDerivAt (fun x ↦ 2 * L * (9 * log x / 4 - 81 / 16) / x) _ x :=
    ((((((hasDerivAt_id' _).log (by positivity)).const_mul 9).div_const 4).sub_const (81 / 16)).const_mul (2 * L)).fun_div (hasDerivAt_id' _) (by positivity)
  rw [hder.deriv]
  field_simp
  ring

/-- The derivative with respect to x of the efficiency formula for the true crater (times Fₜ), L(ln x)²/(2x), is L ln x (2 − ln x)/(2x²). -/
theorem deriv_crater_efficiency (L x : ℝ) (hL : 0 < L) (hx : 0 < x) :
    deriv (fun x ↦ L * (log x) ^ 2 / (2 * x)) x = L * log x * (2 - log x) / (2 * x ^ 2) := by
  have hder : HasDerivAt (fun x ↦ L * (log x) ^ 2 / (2 * x)) _ x :=
    ((((hasDerivAt_id' _).log (by positivity)).fun_pow 2).const_mul L).fun_div ((hasDerivAt_id' _).const_mul 2) (by positivity)
  rw [hder.deriv]
  field_simp
  ring

/-- For a cutoff radius sw, the derivative with respect to x of the faulty efficiency (times Fₜ) is 2Ls²(1 + s² − ln x)/x². -/
theorem deriv_faulty_efficiency_general_cutoff (L s x : ℝ) (hL : 0 < L) (hs : 0 < s) (hx : 0 < x) :
    deriv (fun x ↦ 2 * L * (s ^ 2 * log x - s ^ 4) / x) x = 2 * L * s ^ 2 * (1 + s ^ 2 - log x) / x ^ 2 := by
  have hder : HasDerivAt (fun x ↦ 2 * L * (s ^ 2 * log x - s ^ 4) / x) _ x :=
    (((((hasDerivAt_id' _).log (by positivity)).const_mul (s ^ 2)).sub_const (s ^ 4)).const_mul (2 * L)).fun_div (hasDerivAt_id' _) (by positivity)
  rw [hder.deriv]
  field_simp
  ring

/-- The true crater volume minus the faulty volume with cutoff radius sw, both divided by πLw², equals the square (q/2 − s²)². -/
theorem crater_volume_sub_faulty_volume_eq_sq (q s : ℝ) (hq : 0 < q) (hs : 0 < s) :
    q ^ 2 / 4 - (s ^ 2 * q - s ^ 4) = (q / 2 - s ^ 2) ^ 2 := by
  ring

end AblationEfficiencyOfAGaussianLaser
